import Mathlib

/-!
# Thermal damping of quantum oscillations: mass-plot slope and Onsager phase

Independent electrons in a two-dimensional parabolic band occupy sharp, temperature-independent Landau levels in a perpendicular magnetic field. Here mm is the band mass, Bs the field, hb the reduced Planck constant, ee the elementary charge and En the energy above the band bottom.

At temperature q, the first harmonic of the oscillating thermodynamic density of states has an amplitude A proportional to R = X/sinh X. Here X = a·q, with a = 2π²·k_B·mm/(ee·hb·Bs) and k_B Boltzmann's constant. At fixed field, the mass plot, ln(A/q) against q, therefore differs from ln(R/q) = ln(a/sinh(a·q)) by a constant.

An orbit of energy En encloses the k-space area S = 2π·mm·En/hb². Under Onsager quantization, the phase of the first harmonic is hb·S/(ee·Bs) plus a constant.
-/

open Real

namespace ThermalDampingOfQuantumOscillationsMass

/-- For positive a and positive temperature q, the slope of the mass plot, the derivative of ln(a/sinh(a·q)) with respect to q, equals −a·coth(a·q). -/
theorem mass_plot_slope_eq_neg_coth (a q : ℝ) (ha : 0 < a) (hq : 0 < q) :
    deriv (fun q ↦ log (a / sinh (a * q))) q = (-a) / tanh (a * q) := by
  have hder : HasDerivAt (fun q ↦ log (a / sinh (a * q))) _ q :=
    ((hasDerivAt_const _ a).fun_div ((hasDerivAt_id' _).const_mul a).sinh (by positivity)).log (by positivity)
  rw [hder.deriv]
  simp only [Real.sinh_eq, Real.cosh_eq, Real.tanh_eq_sinh_div_cosh]
  field_simp
  ring

/-- For a parabolic band with orbit area S = 2π·mm·En/hb² and all quantities positive, the derivative of the first-harmonic Onsager phase hb·S/(ee·Bs) with respect to the energy En equals 2π·mm/(ee·hb·Bs), independent of the energy. -/
theorem onsager_phase_energy_derivative_parabolic_band (Bs hb ee mm En : ℝ) (hBs : 0 < Bs) (hhb : 0 < hb) (hee : 0 < ee) (hmm : 0 < mm)
    (hEn : 0 < En) :
    deriv (fun En ↦ hb * (2 * π * mm * En / hb ^ 2) / (ee * Bs)) En = 2 * π * mm / (ee * hb * Bs) := by
  have hder : HasDerivAt (fun En ↦ hb * (2 * π * mm * En / hb ^ 2) / (ee * Bs)) _ En :=
    ((((hasDerivAt_id' _).const_mul (2 * π * mm)).div_const (hb ^ 2)).const_mul hb).div_const (ee * Bs)
  rw [hder.deriv]
  field_simp

end ThermalDampingOfQuantumOscillationsMass
